import Mathlib

/-!
# Extraction efficiency of an excimer amplifier with nonsaturable absorption

A steady plane wave crosses an excimer amplifier. Excimers form at rate Rp per unit volume, decay without light with lifetime tau, and have stimulated-emission cross section sig at photon energy hv. The lower level is empty, the absorption coefficient a is uniform and nonsaturable, and amplified spontaneous emission is neglected.

J is the intensity, g₀ = sig·Rp·tau the small-signal gain coefficient, Iₛ = hv/(sig·tau) the saturation intensity, and g₀Iₛ the available power density. Further, x = J/Iₛ and r = g₀/a; p and q are the input and output intensities divided by Iₛ.

The local extraction efficiency, the net power density added to the beam divided by g₀Iₛ, is η(x) = x/(1+x) − x/r. The fractions of available power lost to decay and absorption are 1/(1+x) and x/r, respectively. Extracting power requires r > 1.
-/

open Real

namespace ExtractionEfficiencyOfAnExcimerAmplifier

/-- With the upper-level density N = Rp·tau/(1 + J/Iₛ), the decay rate N/tau and the stimulated-emission rate sig·N·J/hv add up to the formation rate Rp. -/
theorem saturated_density_balances_formation_rate (J Rp tau sig hv : ℝ) (hJ : 0 < J) (hRp : 0 < Rp) (htau : 0 < tau) (hsig : 0 < sig)
    (hhv : 0 < hv) :
    Rp * tau / (1 + J / (hv / (sig * tau))) / tau + sig * (Rp * tau / (1 + J / (hv / (sig * tau)))) * J / hv = Rp := by
  field_simp

/-- The small-signal gain coefficient times the saturation intensity equals Rp·hv, one photon energy for each excimer formed per unit volume and time. -/
theorem available_power_is_one_photon_per_excimer (Rp tau sig hv : ℝ) (hRp : 0 < Rp) (htau : 0 < tau) (hsig : 0 < sig) (hhv : 0 < hv) :
    sig * Rp * tau * (hv / (sig * tau)) = Rp * hv := by
  field_simp

/-- The local extraction efficiency x/(1 + x) − x/r equals x(r − 1 − x)/(r(1 + x)). -/
theorem local_efficiency_factored_form (x r : ℝ) (hx : 0 < x) (hr : 0 < r) :
    x / (1 + x) - x / r = x * (r - 1 - x) / (r * (1 + x)) := by
  field_simp
  ring

/-- The local extraction efficiency, the fraction lost to decay and the fraction lost to absorption add up to one. -/
theorem efficiency_and_loss_fractions_sum_to_one (x r : ℝ) (hx : 0 < x) (hr : 0 < r) :
    x * (r - 1 - x) / (r * (1 + x)) + 1 / (1 + x) + x / r = 1 := by
  field_simp
  ring

/-- At x = √r − 1, the local extraction efficiency equals (1 − 1/√r)². -/
theorem local_efficiency_at_sqrt_ratio_sub_one (r : ℝ) (hr : 0 < r) (hne : 1 + (√r - 1) ≠ 0) :
    (√r - 1) / (1 + (√r - 1)) - (√r - 1) / r = (1 - 1 / √r) ^ 2 := by
  grind

/-- The difference between (1 − 1/√r)² and the local extraction efficiency at x > 0 equals 1/(1 + x) + (1 + x)/r − 2/√r. -/
theorem efficiency_shortfall_expanded_form (x r : ℝ) (hx : 0 < x) (hr : 0 < r) :
    (1 - 1 / √r) ^ 2 - (x / (1 + x) - x / r) = 1 / (1 + x) + (1 + x) / r - 2 / √r := by
  grind

/-- At x > 0, the local extraction efficiency falls short of (1 − 1/√r)² by the square of the deviation of x from √r − 1, divided by r(1 + x). -/
theorem efficiency_shortfall_square_form (x r : ℝ) (hx : 0 < x) (hr : 0 < r) :
    (1 - 1 / √r) ^ 2 - (x / (1 + x) - x / r) = (x - (√r - 1)) ^ 2 / (r * (1 + x)) := by
  grind

/-- At x = √r − 1, the fraction x/r lost to absorption equals 1/√r − 1/r. -/
theorem absorbed_fraction_at_sqrt_ratio_sub_one (r : ℝ) (hr : 0 < r) :
    (√r - 1) / r = 1 / √r - 1 / r := by
  grind

/-- The local extraction efficiency at the exit minus that at the entrance, η(q) − η(p), equals (q − p) times 1/((1 + p)(1 + q)) − 1/r. -/
theorem exit_minus_entrance_local_efficiency (p q r : ℝ) (hp : 0 < p) (hq : 0 < q) (hr : 0 < r) :
    q / (1 + q) - q / r - (p / (1 + p) - p / r) = (q - p) * (1 / ((1 + p) * (1 + q)) - 1 / r) := by
  field_simp
  ring

/-- With the product (1 + p)(1 + q) in place of the gain-to-absorption ratio r, the margin r − 1 − p between r − 1 and the normalized input intensity equals (1 + p)q. -/
theorem input_margin_when_ratio_equals_end_product (p q : ℝ) (hp : 0 < p) (hq : 0 < q) :
    (1 + p) * (1 + q) - 1 - p = (1 + p) * q := by
  ring

end ExtractionEfficiencyOfAnExcimerAmplifier
